import Mathlib

/-!
# Discarded runs in the Oreshkov–Costa–Brukner causal inequality

In the Oreshkov–Costa–Brukner game, Alice must guess Bob's input bit if his extra bit b′ is 0, and Bob must guess Alice's if b′ is 1. The inputs are uniform and independent of each other and of the order of the parties. In each run one party acts first and receives no signal from the other. With q the probability that Alice acts first, the winning probability is at most q/2 + (1 − q) for b′ = 0 and at most q + (1 − q)/2 for b′ = 1.

If a fraction ee of the runs is discarded, the winning probability among the kept runs is at most min{1, 3/(4(1 − ee))}. For ee ≤ 1/4 the correction to the bound 3/4 is therefore 3/(4(1 − ee)) − 3/4. The theorems are algebraic identities for these bounds.
-/

open Real

namespace DiscardedRunsInTheOreshkovCosta

/-- The mean of the bounds on the winning probability for b′ = 0 and b′ = 1 equals 3/4, whatever the probability q > 0 that Alice acts first. -/
theorem mean_of_branch_bounds_eq_three_quarters (q : ℝ) (hq : 0 < q) :
    (q / 2 + (1 - q) + (q + (1 - q) / 2)) / 2 = 3 / 4 := by
  ring

/-- For a discarded fraction ee > 0 with ee ≠ 1, the correction 3/(4(1 − ee)) − 3/4 equals the linear term 3·ee/4 plus the remainder 3·ee²/(4(1 − ee)). -/
theorem discard_correction_eq_linear_term_add_remainder (ee : ℝ) (hee : 0 < ee) (hne : 4 * (1 - ee) ≠ 0) :
    3 / (4 * (1 - ee)) - 3 / 4 = 3 * ee / 4 + 3 * ee ^ 2 / (4 * (1 - ee)) := by
  grind

/-- For a discarded fraction ee > 0 with ee ≠ 1, the ratio of the remainder 3·ee²/(4(1 − ee)) to the correction, written as 3·ee/(4(1 − ee)), equals ee. -/
theorem remainder_div_correction_eq_discarded_fraction (ee : ℝ) (hee : 0 < ee) (hne : 3 * ee / (4 * (1 - ee)) ≠ 0) (hne1 : 4 * (1 - ee) ≠ 0) :
    3 * ee ^ 2 / (4 * (1 - ee)) / (3 * ee / (4 * (1 - ee))) = ee := by
  grind

end DiscardedRunsInTheOreshkovCosta
